import Mathlib

/-!
# Operation counts in a step of ab initio DMRG

In the density-matrix renormalisation group (DMRG), k spatial orbitals give 2k spin orbitals, placed one per site on a line. At a cut, the electronic Hamiltonian is a sum of pairs, each a left operator times a right operator. With complementary operators, which pre-sum the integrals, a cut whose shorter side has s sites carries 2s² − s + 4k + 2 pairs.

The bond dimension is y, so the enlarged block operators and the wavefunction are dense 2y × 2y matrices. Each step applies the Hamiltonian z times, at two matrix products per pair, and then truncates each left operator Y to UᵀYU, with U of size 2y × y. Multiplying a d₁ × d₂ by a d₂ × d₃ matrix costs d₁d₂d₃ multiply-adds. The theorems simplify these counts, treating k, y and z as positive reals.
-/

open Real

namespace OperationCountsInAStepOf

/-- For one operator pair, z applications at two products of 2y × 2y matrices each, together with the two truncation products costing 2y·2y·y and y·2y·y, add up to (16z + 6)y³ multiply-adds. -/
theorem multiply_adds_per_operator_pair (y z : ℝ) (hy : 0 < y) (hz : 0 < z) :
    z * 2 * (2 * y) ^ 3 + 2 * y * (2 * y) * y + y * (2 * y) * y = (16 * z + 6) * y ^ 3 := by
  ring

/-- At the central cut, s = k, the pair count 2s² − s + 4k + 2 equals 2k² + 3k + 2. -/
theorem pair_count_at_central_cut (k : ℝ) (hk : 0 < k) :
    2 * k ^ 2 - k + 4 * k + 2 = 2 * k ^ 2 + 3 * k + 2 := by
  ring

end OperationCountsInAStepOf
